import Mathlib

/-!
# Thermal torque noise of a rotor with viscous and structural damping

A rotor (moment of inertia Jr, resonance angular frequency w0) hangs from a linear suspension in classical equilibrium; kT is Boltzmann's constant times temperature. At angular frequency w the complex stiffness is kap·(1+iφ), with loss factor φ. The fluctuation-dissipation theorem gives the one-sided thermal torque spectrum 4·kT·kap·φ/w. With quality factor Qs, viscous damping has kap = Jr·w0² and φ = w/(w0·Qs); structural damping matched at resonance has φ = 1/Qs.

A model suspension combines in parallel a spring ks, a dashpot with damping coefficient gam, and a Maxwell element (spring cs in series with a dashpot, relaxation time tau). Its stiffness's imaginary part Ki and its torque spectrum SNmod, from Langevin equations, are taken as given. A continuum of elements with stiffnesses gs·dτ/τ for relaxation times τ between t1 and t2 gives kap = ks + (gs/2)·log((1+w²·t2²)/(1+w²·t1²)), also taken as given.
-/

open Real

namespace ThermalTorqueNoiseOfARotor

/-- For a suspension with a dashpot and one Maxwell element, the given expressions for the torque spectrum and the imaginary part of the stiffness satisfy the fluctuation-dissipation relation SNmod = 4·kT·Ki/w at every positive frequency. -/
theorem maxwell_model_torque_spectrum_obeys_fluctuation_dissipation (w gam cs tau kT Ki SNmod : ℝ) (hw : 0 < w) (hgam : 0 < gam) (hcs : 0 < cs)
    (htau : 0 < tau) (hkT : 0 < kT)
    (eKi : Ki = w * gam + cs * w * tau / (1 + w ^ 2 * tau ^ 2))
    (eSNmod : SNmod = 4 * kT * (gam + cs * tau / (1 + w ^ 2 * tau ^ 2))) :
    SNmod = 4 * kT * Ki / w := by
  subst eSNmod eKi
  field_simp

/-- With the Maxwell element's stiffness set to zero and the damping coefficient set to Jr·w0/Qs, the model's torque spectrum equals the viscous value 4·kT·Jr·w0/Qs. -/
theorem model_without_maxwell_element_has_viscous_torque_spectrum (w Jr tau kT Qs w0 : ℝ) (hw : 0 < w) (hJr : 0 < Jr) (htau : 0 < tau) (hkT : 0 < kT)
    (hQs : 0 < Qs) (hw0 : 0 < w0) :
    4 * kT * (Jr * w0 / Qs + 0 * tau / (1 + w ^ 2 * tau ^ 2)) = 4 * kT * Jr * w0 / Qs := by
  ring

/-- For stiffness Jr·w0² and the viscous loss factor w/(w0·Qs), the fluctuation-dissipation expression for the torque spectrum equals 4·kT·Jr·w0/Qs, independent of frequency. -/
theorem viscous_torque_spectrum_is_white (w Jr kT Qs w0 : ℝ) (hw : 0 < w) (hJr : 0 < Jr) (hkT : 0 < kT) (hQs : 0 < Qs)
    (hw0 : 0 < w0) :
    4 * kT * (Jr * w0 ^ 2) * (w / (w0 * Qs)) / w = 4 * kT * Jr * w0 / Qs := by
  field_simp

/-- At zero frequency, the expression for the real stiffness of a suspension with a continuum of Maxwell elements equals the stiffness ks of the parallel spring. -/
theorem continuum_stiffness_at_zero_frequency_eq_spring_stiffness (ks gs t1 t2 : ℝ) (hks : 0 < ks) (hgs : 0 < gs) (ht1 : 0 < t1) (ht2 : 0 < t2)
    (hne : 1 + 0 ^ 2 * t1 ^ 2 ≠ 0) :
    ks + gs / 2 * log ((1 + 0 ^ 2 * t2 ^ 2) / (1 + 0 ^ 2 * t1 ^ 2)) = ks := by
  norm_num

/-- At equal temperature, stiffness and quality factor, the torque spectrum for the constant loss factor 1/Qs is w0/w times the viscous one. -/
theorem structural_to_viscous_torque_spectrum_ratio (w kT kap Qs w0 : ℝ) (hw : 0 < w) (hkT : 0 < kT) (hkap : 0 < kap) (hQs : 0 < Qs)
    (hw0 : 0 < w0) :
    4 * kT * kap * (1 / Qs) / w / (4 * kT * kap * (w / (w0 * Qs)) / w) = w0 / w := by
  field_simp

end ThermalTorqueNoiseOfARotor
